import Mathlib

/-!
# Height of the free-energy barrier of a Na⁺Cl⁻ pair and its dependence on the profile parameters

The distance r of a Na⁺Cl⁻ pair in a solvent at temperature T has the free energy F(r). The contact state is r ≤ a and the separated state is r ≥ b. Between them, the reduced distance x = (2r − a − b)/(b − a) runs from −1 at r = a to 1 at r = b. On this interval the profile is assumed parabolic: βF = βF_c + S·x − K·x²/2, with β = 1/(k_B T) and F_c the free energy at the midpoint. Thus S is the slope d(βF)/dx at x = 0, and K = −d²(βF)/dx² is taken to be positive. The parabola has its maximum at x‡ = S/K. When x‡ lies inside the interval, the barrier height above contact, in units of k_B T, is H = βF(x‡) − βF(x = −1).
-/

open Real

namespace HeightOfTheFreeEnergyBarrier

/-- For K > 0, the value of the parabolic profile βF at x‡ = S/K exceeds its value at contact, x = −1, by H = (K + S)²/(2K). -/
theorem barrier_height_above_contact (S K : ℝ) (hK : 0 < K) :
    S * (S / K) - K * (S / K) ^ 2 / 2 - (S * (-1) - K * (-1) ^ 2 / 2) = (K + S) ^ 2 / (2 * K) := by
  field_simp
  ring

/-- For K > 0, the derivative of the barrier height H = (K + S)²/(2K) with respect to K at fixed S is (1 − x‡²)/2, where x‡ = S/K. -/
theorem barrier_height_deriv_wrt_curvature (S K : ℝ) (hK : 0 < K) :
    deriv (fun K ↦ (K + S) ^ 2 / (2 * K)) K = (1 - (S / K) ^ 2) / 2 := by
  have hder : HasDerivAt (fun K ↦ (K + S) ^ 2 / (2 * K)) _ K :=
    (((hasDerivAt_id' _).add_const S).fun_pow 2).fun_div ((hasDerivAt_id' _).const_mul 2) (by positivity)
  rw [hder.deriv]
  field_simp
  ring

/-- For K > 0, the derivative of the barrier height H = (K + S)²/(2K) with respect to S at fixed K is 1 + x‡, where x‡ = S/K. -/
theorem barrier_height_deriv_wrt_slope (S K : ℝ) (hK : 0 < K) :
    deriv (fun S ↦ (K + S) ^ 2 / (2 * K)) S = 1 + S / K := by
  have hder : HasDerivAt (fun S ↦ (K + S) ^ 2 / (2 * K)) _ S :=
    (((hasDerivAt_id' _).const_add K).fun_pow 2).div_const (2 * K)
  rw [hder.deriv]
  field_simp
  ring

end HeightOfTheFreeEnergyBarrier
